import Mathlib

/-!
# Modulation factor of a spherical aggregate in a metal-oxide resist

A zirconium-oxo aggregate in a metal-oxide resist is modelled as a sphere of radius R. The activation density varies sinusoidally along one direction with pitch p and wavenumber k = 2π/p, and the response of the aggregate is the average of this density over its volume. The averaging multiplies the modulation by F = 3(sin x − x cos x)/x³, where x = kR. In powers of k, the k⁴ coefficient of F is ⟨u⁴⟩/24, where u is the distance from the centre measured along the pattern direction and ⟨u⁴⟩ = 3R⁴/35 is its fourth moment over the sphere. For comparison, a Gaussian blur of standard deviation R/√5 multiplies the modulation by exp(−k²R²/10), whose k⁴ coefficient is (R²/10)²/2.
-/

open Real

namespace ModulationFactorOfASphericalAggregate

/-- The k⁴ coefficient of the sphere's modulation factor, minus that of the Gaussian factor, equals −R⁴/700. -/
theorem sphere_sub_gaussian_fourth_order_coeff (R : ℝ) (hR : 0 < R) :
    3 * R ^ 4 / 35 / 24 - (R ^ 2 / 10) ^ 2 / 2 = (-R ^ 4) / 700 := by
  ring

/-- For x > 0, the derivative with respect to x of sin x − x cos x, the expression in the numerator of F, is x sin x. -/
theorem deriv_sin_sub_mul_cos_eq_mul_sin (x : ℝ) (hx : 0 < x) :
    deriv (fun x ↦ sin x - x * cos x) x = x * sin x := by
  have hder : HasDerivAt (fun x ↦ sin x - x * cos x) _ x :=
    (hasDerivAt_id' _).sin.fun_sub ((hasDerivAt_id' _).fun_mul (hasDerivAt_id' _).cos)
  rw [hder.deriv]
  ring

end ModulationFactorOfASphericalAggregate
